import Mathlib

/-!
# Weights in the Wigner function recurrence for light scattering by a sphere

Light scattered by a sphere through an angle θ is expanded in partial waves j = 1, 2, …, whose angular dependence is given by the Wigner functions d(j) with m = 1 and m′ = ±1. These obey the three-term recurrence

(2j + 1) cos θ · d(j) = w(j) d(j + 1) ± v(j) d(j) + w(j − 1) d(j − 1),

with weights w(j) = j(j + 2)/(j + 1) and v(j) = (2j + 1)/(j(j + 1)), so that w(j − 1) = (j − 1)(j + 1)/j. The recurrence is taken as given, and the theorems are algebraic identities for its weights. In them, t stands for the partial-wave index j and may be any positive real number.
-/

open Real

namespace WeightsInTheWignerFunctionRecurrence

/-- For t > 0, the off-diagonal weight w(t) = t(t + 2)/(t + 1) equals t + 1 − 1/(t + 1). -/
theorem off_diagonal_weight_eq_succ_sub_reciprocal (t : ℝ) (ht : 0 < t) :
    t * (t + 2) / (t + 1) = t + 1 - 1 / (t + 1) := by
  field_simp
  ring

/-- For t > 0, the two off-diagonal weights and the diagonal weight of the recurrence add up to w(t) + w(t − 1) + v(t) = 2t + 1. -/
theorem recurrence_weights_sum_eq_two_mul_index_add_one (t : ℝ) (ht : 0 < t) :
    t * (t + 2) / (t + 1) + (t - 1) * (t + 1) / t + (2 * t + 1) / (t * (t + 1)) = 2 * t + 1 := by
  field_simp
  ring

end WeightsInTheWignerFunctionRecurrence
